import Mathlib

/-!
# Thickness error of a band-edge thermometer with a temperature-dependent Urbach energy

A thermometer reads a wafer's temperature from the photon energy at which the optical depth equals a fixed θ. For an exponential absorption tail with Urbach energy E₀ and temperature-independent absorption coefficient a_g at the gap E_g, this edge lies at E_g − E₀·ln(a_g·d/θ) for thickness d. Calibrated on thickness d₁, the thermometer measures a wafer of the same material with thickness d₂ > d₁ and uniform temperature T. It displays the temperature T + Δ at which the calibration edge equals the measured edge. E_g and E₀ vary linearly between T and T + Δ.

Symbols: e0 is E₀ at T; el = ln(d₂/d₁); g1 = −dE_g/dT; q = dE₀/dT; Lm = ln(a_g·d₁/θ); p = q·Lm/g1. All are taken positive, except that the derivative with respect to q is evaluated at zero.
-/

open Real

namespace ThicknessErrorOfABandEdge

/-- The temperature error Δ = e0·el/(g1 + q·Lm) satisfies −g1·Δ − (e0 + q·Δ)·Lm + e0·(Lm + el) = 0, the condition that the calibration edge at T + Δ equals the measured edge at T. -/
theorem temperature_error_solves_edge_matching (e0 el g1 q Lm : ℝ) (he0 : 0 < e0) (hel : 0 < el) (hg1 : 0 < g1) (hq : 0 < q)
    (hLm : 0 < Lm) :
    (-g1) * (e0 * el / (g1 + q * Lm)) - (e0 + q * e0 * el / (g1 + q * Lm)) * Lm + e0 * (Lm + el) = 0 := by
  field_simp
  ring

/-- The derivative of the temperature error e0·el/(g1 + q·Lm) with respect to the Urbach slope q, taken at q = 0 with the other quantities fixed, is −e0·el·Lm/g1². -/
theorem error_derivative_at_zero_urbach_slope (e0 el g1 Lm : ℝ) (he0 : 0 < e0) (hel : 0 < el) (hg1 : 0 < g1) (hLm : 0 < Lm)
    (hne : g1 + 0 * Lm ≠ 0) :
    deriv (fun q ↦ e0 * el / (g1 + q * Lm)) 0 = (-e0) * el * Lm / g1 ^ 2 := by
  have hder : HasDerivAt (fun q ↦ e0 * el / (g1 + q * Lm)) _ 0 :=
    (hasDerivAt_const _ (e0 * el)).fun_div (((hasDerivAt_id' _).mul_const Lm).const_add g1) (by positivity)
  rw [hder.deriv]
  ring

/-- The factor 1/(1 + p), which multiplies the error e0·el/g1 obtained with a constant Urbach energy, equals its first-order part 1 − p plus the remainder p²/(1 + p). -/
theorem correction_factor_splits_into_first_order_and_remainder (p : ℝ) (hp : 0 < p) :
    1 / (1 + p) = 1 - p + p ^ 2 / (1 + p) := by
  field_simp
  ring

/-- The temperature error Δ = e0·el/(g1 + q·Lm) also equals (e0 + q·Δ)·el/(g1 + q·(Lm + el)). Here e0 + q·Δ is the Urbach energy at the displayed temperature, and Lm + el = ln(a_g·d₂/θ) belongs to the measured wafer. -/
theorem error_from_urbach_energy_at_displayed_temperature (e0 el g1 q Lm : ℝ) (he0 : 0 < e0) (hel : 0 < el) (hg1 : 0 < g1) (hq : 0 < q)
    (hLm : 0 < Lm) :
    (e0 + q * e0 * el / (g1 + q * Lm)) * el / (g1 + q * (Lm + el)) = e0 * el / (g1 + q * Lm) := by
  field_simp
  ring

end ThicknessErrorOfABandEdge
